import Mathlib

/-!
# Indium shift of InGaAs between masks on InP

A layer of InGaAs grows on a masked InP substrate. The theorems compare its composition at the centre of the gap between the masks with that in the open field, far from the masks. The incorporated fluxes are constant in time, every incorporated In or Ga atom stays on a metal site where it was built in, and no other metal is present.

y is the indium fraction of the metal sublattice in the open field, so 1 − y is the gallium fraction. a is the growth enhancement of indium: its incorporated flux at the gap centre divided by its incorporated flux in the open field. b is the same ratio for gallium. The indium fraction at the gap centre is then y·a / (y·a + (1 − y)·b), where the denominator is the composition-weighted mean of the two enhancements.
-/

open Real

namespace IndiumShiftOfIngaasBetweenMasks

/-- The indium fraction at the gap centre minus that in the open field equals y(1 − y)(a − b) divided by the composition-weighted mean enhancement. -/
theorem indium_shift_eq_enhancement_difference_over_weighted_mean (y a b : ℝ) (hy : 0 < y) (ha : 0 < a) (hb : 0 < b) (hne : y * a + (1 - y) * b ≠ 0) :
    y * a / (y * a + (1 - y) * b) - y = y * (1 - y) * (a - b) / (y * a + (1 - y) * b) := by
  field_simp
  ring

/-- The composition-weighted mean enhancement equals the arithmetic mean of the two enhancements plus (y − 1/2) times their difference a − b. -/
theorem weighted_mean_enhancement_eq_arithmetic_mean_add (y a b : ℝ) (hy : 0 < y) (ha : 0 < a) (hb : 0 < b) :
    y * a + (1 - y) * b = (a + b) / 2 + (y - 1 / 2) * (a - b) := by
  ring

end IndiumShiftOfIngaasBetweenMasks
